import Mathlib

/-!
# Rate laws for dissociative and interchange ligand substitution

A metal complex MX exchanges its ligand X for a ligand Y and becomes MY. The concentrations X and Y are constant, and all rate coefficients are positive. Unreacted complex turns into MY with first-order coefficient kf and back with kr. A run starts without MY, and wt is the fraction of the complex present as MY at time t.

In the dissociative scheme, MX loses X with coefficient k1 to give a scarce intermediate M. M binds X again with second-order coefficient km1 or binds Y with k2, and MY loses Y with km2.

In the interchange scheme, MX and Y form an outer pair in a rapid equilibrium with constant K. Pairs form with second-order coefficient kp and separate with kp/K. Inside the pair, Y replaces X with first-order coefficient ki.
-/

open Real

namespace RateLawsForDissociativeAndInterchange

/-- The product fraction w = kf/(kf + kr) · (1 − exp(−(kf + kr)t)) satisfies the rate equation dw/dt = kf(1 − w) − kr w at any time t > 0. -/
theorem product_fraction_satisfies_rate_equation (kf kr t wt : ℝ) (hkf : 0 < kf) (hkr : 0 < kr) (ht : 0 < t)
    (ewt : wt = kf / (kf + kr) * (1 - exp ((-(kf + kr)) * t))) :
    deriv (fun t ↦ kf / (kf + kr) * (1 - exp ((-(kf + kr)) * t))) t = kf * (1 - wt) - kr * wt := by
  subst ewt
  have hder : HasDerivAt (fun t ↦ kf / (kf + kr) * (1 - exp ((-(kf + kr)) * t))) _ t :=
    (((hasDerivAt_id' _).const_mul (-(kf + kr))).exp.const_sub 1).const_mul (kf / (kf + kr))
  rw [hder.deriv]
  field_simp
  ring

/-- The reverse coefficient of the dissociative scheme, km1·X·km2/(km1·X + k2·Y), equals km2/(1 + rY) with r = k2/(km1·X). -/
theorem dissociative_reverse_coefficient_eq (km1 k2 km2 X Y : ℝ) (hkm1 : 0 < km1) (hk2 : 0 < k2) (hkm2 : 0 < km2) (hX : 0 < X)
    (hY : 0 < Y) :
    km1 * X * km2 / (km1 * X + k2 * Y) = km2 / (1 + k2 / (km1 * X) * Y) := by
  field_simp

/-- The pre-equilibrium expression for the forward coefficient of the interchange scheme, kp·Y·ki/(kp·Y + kp/K), equals ki·K·Y/(1 + K·Y). The pair formation coefficient kp cancels. -/
theorem interchange_forward_coefficient_eq (Y K ki kp : ℝ) (hY : 0 < Y) (hK : 0 < K) (hki : 0 < ki) (hkp : 0 < kp) :
    kp * Y * ki / (kp * Y + kp / K) = ki * K * Y / (1 + K * Y) := by
  field_simp
  ring

/-- In the dissociative scheme, the reciprocal of the forward coefficient is a linear expression in 1/Y with intercept 1/k1 and slope km1·X/(k1·k2). -/
theorem dissociative_reciprocal_forward_coefficient (k1 km1 k2 X Y : ℝ) (hk1 : 0 < k1) (hkm1 : 0 < km1) (hk2 : 0 < k2) (hX : 0 < X)
    (hY : 0 < Y) :
    1 / (k1 * k2 * Y / (km1 * X + k2 * Y)) = 1 / k1 + km1 * X / (k1 * k2) / Y := by
  field_simp
  ring

/-- In the interchange scheme, the reciprocal of the forward coefficient is a linear expression in 1/Y with intercept 1/ki and slope 1/(ki·K). -/
theorem interchange_reciprocal_forward_coefficient (Y K ki : ℝ) (hY : 0 < Y) (hK : 0 < K) (hki : 0 < ki) :
    1 / (ki * K * Y / (1 + K * Y)) = 1 / ki + 1 / (ki * K) / Y := by
  field_simp
  ring

end RateLawsForDissociativeAndInterchange
